import Mathlib

/-!
# Depolarization Shift of a Resonance and a Mean of Two Reciprocal Frequencies in Dielectric Response

A material responds linearly to an electric field of angular frequency y, with its nuclei held fixed. In the first theorem the material has a single undamped resonance at angular frequency u, and its susceptibility is χ = w²/(u² − y²). Here w is the plasma frequency, w² = ne²/(ε₀m), with n the number of electrons per volume, e the elementary charge, m the electron mass and ε₀ the vacuum permittivity. The specimen is an ellipsoid with depolarization factor q along the applied field F, so its polarization is ε₀χF/(1 + qχ). In the second theorem u is an angular frequency at which the material absorbs, and the field varies as cos(yτ) with time τ. The product sin(uτ)cos(yτ), integrated over τ from 0 to ∞ with a convergence factor that is then removed, gives half the sum of 1/(u + y) and 1/(u − y).
-/

open Real

namespace DepolarizationShiftOfAResonanceAnd

/-- For an ellipsoid of a material with a single resonance, the response χ/(1 + qχ) to the applied field again has the form of a single resonance, with u² replaced by u² + qw². -/
theorem ellipsoid_response_has_shifted_resonance (w u y q : ℝ) (hw : 0 < w) (hu : 0 < u) (hy : 0 < y) (hq : 0 < q)
    (hne : 1 + q * w ^ 2 / (u ^ 2 - y ^ 2) ≠ 0) (hne1 : u ^ 2 - y ^ 2 ≠ 0)
    (hne2 : u ^ 2 + q * w ^ 2 - y ^ 2 ≠ 0) :
    w ^ 2 / (u ^ 2 - y ^ 2) / (1 + q * w ^ 2 / (u ^ 2 - y ^ 2)) = w ^ 2 / (u ^ 2 + q * w ^ 2 - y ^ 2) := by
  field_simp
  ring

/-- The mean of 1/(u + y) and 1/(u − y), the reciprocals of the sum and the difference of the absorption frequency and the field frequency, equals u/(u² − y²). -/
theorem mean_of_reciprocal_sum_and_difference_frequencies (u y : ℝ) (hu : 0 < u) (hy : 0 < y) (hne : u - y ≠ 0) (hne1 : u ^ 2 - y ^ 2 ≠ 0) :
    (1 / (u + y) + 1 / (u - y)) / 2 = u / (u ^ 2 - y ^ 2) := by
  field_simp
  ring

end DepolarizationShiftOfAResonanceAnd
